import Mathlib

/-!
# Migration of a gold-rich liquid zone in silicon

A flat gold-rich liquid zone moves steadily through silicon toward the hot side of a temperature gradient. Silicon dissolves at the hot face, diffuses through the liquid and grows on at the cold face. Both face reactions are linear, with coefficients p for dissolution and q for growth; d is the constant diffusivity in the liquid.

For the speed as a function of the zone thickness s, the temperature gradient is the same for every thickness, the equilibrium concentration is linear in temperature, and concentration differences in the liquid are small. The speed divided by its value without face resistance is then s/(s + d(1/p + 1/q)).

For the gold profile, x is the distance from the cold face, v the speed of the zone, g0 the gold concentration at the cold face and u that at x. Gold does not enter the solid.
-/

open Real

namespace MigrationOfAGoldRichLiquid

/-- At zero thickness, the derivative of the relative zone speed s/(s + d(1/p + 1/q)) with respect to the thickness s is 1/(d(1/p + 1/q)). -/
theorem deriv_relative_speed_at_zero_thickness (p q d : ℝ) (hp : 0 < p) (hq : 0 < q) (hd : 0 < d) (hne : 0 + d * (1 / p + 1 / q) ≠ 0) :
    deriv (fun s ↦ s / (s + d * (1 / p + 1 / q))) 0 = 1 / (d * (1 / p + 1 / q)) := by
  have hder : HasDerivAt (fun s ↦ s / (s + d * (1 / p + 1 / q))) _ 0 :=
    (hasDerivAt_id' _).fun_div ((hasDerivAt_id' _).add_const (d * (1 / p + 1 / q))) (by positivity)
  rw [hder.deriv]
  field_simp
  ring

/-- For the gold profile g0 · exp(−vx/d), the gold flux in the frame moving with the zone, −d · du/dx − vu, is zero. -/
theorem exponential_gold_profile_has_zero_flux (d x v g0 u : ℝ) (hd : 0 < d) (hx : 0 < x) (hv : 0 < v) (hg0 : 0 < g0)
    (eu : u = g0 * exp ((-v) * x / d)) :
    (-d) * deriv (fun x ↦ g0 * exp ((-v) * x / d)) x - v * u = 0 := by
  subst eu
  have hder : HasDerivAt (fun x ↦ g0 * exp ((-v) * x / d)) _ x :=
    (((hasDerivAt_id' _).const_mul (-v)).div_const d).exp.const_mul g0
  rw [hder.deriv]
  field_simp
  ring

end MigrationOfAGoldRichLiquid
